import Mathlib

/-!
# Shockley–Read–Hall generation at an interface trap with free carriers present

Traps at a semiconductor interface exchange carriers with both bands. They are independent, in steady state and have degeneracy factor one. Electrons and holes are nondegenerate and share one capture coefficient σv_th (cross section times thermal velocity), independent of energy and field.

In the theorems, ns and ps are the electron and hole volume densities at the interface and nI is the intrinsic density, all positive. The trap energy E enters as x = (E − E_i)/kT, with E_i the intrinsic level and kT the thermal energy, and b stands for (ns + ps)/(2·nI).

In units of σv_th, an empty trap captures electrons at rate ns and emits holes at rate nI·exp(−x); a filled trap captures holes at rate ps and emits electrons at rate nI·exp(x). The net pair generation rate per trap, divided by σv_th, is (nI² − ns·ps)/(ns + ps + 2·nI·cosh x).
-/

open Real

namespace ShockleyReadHallGenerationAtAn

/-- With the occupancy f = (ns + nI·exp(−x))/(ns + ps + 2·nI·cosh x), filling of the trap by electron capture and hole emission balances emptying by hole capture and electron emission: (ns + nI·exp(−x))·(1 − f) = (ps + nI·exp(x))·f. -/
theorem occupancy_balances_trap_filling_and_emptying (x ns ps nI : ℝ) (hns : 0 < ns) (hps : 0 < ps) (hnI : 0 < nI) :
    (ns + nI * exp (-x)) * (1 - (ns + nI * exp (-x)) / (ns + ps + 2 * nI * cosh x)) = (ps + nI * exp x) * (ns + nI * exp (-x)) / (ns + ps + 2 * nI * cosh x) := by
  simp only [Real.sinh_eq, Real.cosh_eq, Real.tanh_eq_sinh_div_cosh]
  field_simp
  ring

/-- The net pair generation rate per trap, divided by σv_th, equals the product of nI·π/2, the factor 1 − ns·ps/nI² and the energy-dependent factor 1/(π·(b + cosh x)), where b = (ns + ps)/(2·nI). -/
theorem net_generation_rate_per_trap_factorizes (x ns ps nI : ℝ) (hns : 0 < ns) (hps : 0 < ps) (hnI : 0 < nI) :
    (nI ^ 2 - ns * ps) / (ns + ps + 2 * nI * cosh x) = nI * (π / 2) * (1 - ns * ps / nI ^ 2) / (π * ((ns + ps) / (2 * nI) + cosh x)) := by
  field_simp

/-- For b > 0, the factor 1/(b + cosh x) equals its full-depletion (b = 0) value 1/cosh x, minus the first-order term b/cosh² x, plus the remainder b²/(cosh² x·(b + cosh x)). -/
theorem energy_factor_first_order_in_b_with_exact_remainder (x b : ℝ) (hb : 0 < b) :
    1 / (b + cosh x) = 1 / cosh x - b / (cosh x) ^ 2 + b ^ 2 / ((cosh x) ^ 2 * (b + cosh x)) := by
  field_simp
  ring

end ShockleyReadHallGenerationAtAn
